import Mathlib

/-!
# Capillary pull-in of resist lines with softened sidewalls

Two parallel, substrate-clamped resist lines (width w, height Hs, gap ss) bend as thin elastic plates of bending stiffness Ds. Liquid of surface tension gs fills the gap. Its meniscus, vertical at the top edges, lowers the pressure by ps = 2·gs/(ss − 2δ), where δ is each tip's deflection; q = 2δ/ss. At relative height t = z/Hs the deflection is δ·f(t), with Am = ∫₀¹(f″)²dt and Bm = ∫₀¹f dt.

Both sidewalls are softened to depth d = a·w, with rs times the core's Young's modulus. The effective bending modulus divided by the core modulus is es for these sharp skins, and er when the modulus instead rises linearly from the softened surface value to the core value at depth 2d (a ≤ 1/4). The formulas for es, er, the potential and the deflection are taken as given.
-/

open Real

namespace CapillaryPullInOfResistLines

/-- At tip deflection δ = ss·q/2, the potential per unit length of one line, Am·Ds·δ²/(2·Hs³) + gs·Hs·Bm·ln(1 − 2δ/ss), equals Am·Ds·ss²/(4·Hs³) times q²/2 + Λ·ln(1 − q), with the load parameter Λ = 4·Bm·gs·Hs⁴/(Am·Ds·ss²). -/
theorem one_mode_potential_in_dimensionless_form (Hs Ds ss gs Am Bm q : ℝ) (hHs : 0 < Hs) (hDs : 0 < Ds) (hss : 0 < ss) (hgs : 0 < gs)
    (hAm : 0 < Am) (hBm : 0 < Bm) (hq : 0 < q) :
    Am * Ds * (ss * q / 2) ^ 2 / (2 * Hs ^ 3) + gs * Hs * Bm * log (1 - 2 * (ss * q / 2) / ss) = Am * Ds * ss ^ 2 / (4 * Hs ^ 3) * (q ^ 2 / 2 + 4 * Bm * gs * Hs ^ 4 / (Am * Ds * ss ^ 2) * log (1 - q)) := by
  field_simp
  ring

/-- The relative bending modulus for sharp skins, es = rs + (1 − rs)(1 − 2a)³, equals 1 − (1 − rs)(6a − 12a² + 8a³), a polynomial in the relative skin depth a. -/
theorem sharp_skin_modulus_ratio_expanded_in_depth (rs a es : ℝ) (hrs : 0 < rs) (ha : 0 < a) (ees : es = rs + (1 - rs) * (1 - 2 * a) ^ 3) :
    es = 1 - (1 - rs) * (6 * a - 12 * a ^ 2 + 8 * a ^ 3) := by
  subst ees
  ring

/-- At height z = Hs·t, the deflection under uniform pressure, ps·z²(6·Hs² − 4·Hs·z + z²)/(24·Ds), equals ps·Hs⁴/(8·Ds) times the quartic shape (6t² − 4t³ + t⁴)/3. -/
theorem uniform_pressure_deflection_is_multiple_of_quartic_mode (Hs Ds ps t : ℝ) (hHs : 0 < Hs) (hDs : 0 < Ds) (hps : 0 < ps) (ht : 0 < t) :
    ps * (Hs * t) ^ 2 * (6 * Hs ^ 2 - 4 * Hs * (Hs * t) + (Hs * t) ^ 2) / (24 * Ds) = ps * Hs ^ 4 / (8 * Ds) * ((6 * t ^ 2 - 4 * t ^ 3 + t ^ 4) / 3) := by
  ring

/-- The relative bending moduli er = 1 − (1 − rs)(6a − 16a² + 16a³) of the linear ramp and es = rs + (1 − rs)(1 − 2a)³ of the sharp skins differ by er − es = 4(1 − rs)a²(1 − 2a). -/
theorem ramp_minus_sharp_skin_modulus_ratio (rs a er es : ℝ) (hrs : 0 < rs) (ha : 0 < a)
    (eer : er = 1 - (1 - rs) * (6 * a - 16 * a ^ 2 + 16 * a ^ 3))
    (ees : es = rs + (1 - rs) * (1 - 2 * a) ^ 3) :
    er - es = 4 * (1 - rs) * a ^ 2 * (1 - 2 * a) := by
  subst ees eer
  ring

end CapillaryPullInOfResistLines
